import Mathlib

/-!
# Dopant diffusion in Si:C with perturbed point defects

A dopant such as phosphorus diffuses in carbon-containing silicon (Si:C) by an interstitial and a vacancy mechanism. Each mechanism's contribution to the diffusivity D is proportional to the concentration of its defect, and p is the fraction of the equilibrium diffusivity D* carried by the interstitial mechanism. The self-interstitial concentration divided by its equilibrium value at the same temperature is x; where two states are compared, x is the initial ratio and y the new one. Local recombination equilibrium makes the corresponding vacancy ratio 1/x. The diffusivity ratio is therefore D/D* = p·x + (1 − p)/x.
-/

open Real

namespace DopantDiffusionInSiCWith

/-- When the interstitial concentration ratio changes from x to y at fixed p, D/D* changes by (y − x)·(p − (1 − p)/(x·y)). -/
theorem diffusivity_ratio_change_eq_mul (x y p : ℝ) (hx : 0 < x) (hy : 0 < y) (hp : 0 < p) :
    p * y + (1 - p) / y - (p * x + (1 - p) / x) = (y - x) * (p - (1 - p) / (x * y)) := by
  field_simp
  ring

/-- The deviation of D/D* from its equilibrium value 1 equals (x − 1)·(p·x − (1 − p))/x. -/
theorem diffusivity_ratio_sub_one_eq (x p : ℝ) (hx : 0 < x) (hp : 0 < p) :
    p * x + (1 - p) / x - 1 = (x - 1) * (p * x - (1 - p)) / x := by
  field_simp
  ring

/-- At a fixed interstitial concentration ratio x, the derivative of D/D* with respect to the interstitial fraction p is x − 1/x. -/
theorem deriv_diffusivity_ratio_wrt_interstitial_fraction (x p : ℝ) (hx : 0 < x) (hp : 0 < p) :
    deriv (fun p ↦ p * x + (1 - p) / x) p = x - 1 / x := by
  have hder : HasDerivAt (fun p ↦ p * x + (1 - p) / x) _ p :=
    ((hasDerivAt_id' _).mul_const x).fun_add (((hasDerivAt_id' _).const_sub 1).div_const x)
  rw [hder.deriv]
  ring

end DopantDiffusionInSiCWith
